import Mathlib

/-!
# Neck and spreading resistance of a 4H-SiC DMOSFET: dependence on gate width

A striped 4H-SiC DMOSFET has cell pitch p and gate width g0. Its p-wells have depth xs and reach equally far beneath each gate edge. The current-spreading layer extends from the surface to depth ds and has constant resistivity. A depletion layer of width w surrounds the wells, leaving a neck of width asym = g0 − 2·xs − 2·w (also written a) and length L = xs + w. Current density is uniform over the width open at each depth. Below the neck the current widens at 45° on both sides, and neighbouring cones merge within the layer. The layer's specific resistance (resistance times cell area) divided by its resistivity is the geometry factor, a length. gs is minus the derivative of this factor with respect to g0. The function a − a³/(p(a + 2L)) is 4 divided by the derivative of ln gs with respect to w at fixed g0.
-/

open Real

namespace NeckAndSpreadingResistanceOfA

/-- Minus the derivative of the geometry factor with respect to gate width, at fixed depletion width, equals p(xs + w)/asym² + p/(2·asym) − 1/2. -/
theorem neg_deriv_geometry_factor_wrt_gate_width (p g0 xs ds w asym gs : ℝ) (hp : 0 < p) (hg0 : 0 < g0) (hxs : 0 < xs) (hds : 0 < ds)
    (hw : 0 < w) (hne : asym ^ 2 ≠ 0) (hne1 : 2 * asym ≠ 0) (hne2 : g0 - 2 * xs - 2 * w ≠ 0)
    (easym : asym = g0 - 2 * xs - 2 * w)
    (egs : gs = p * (xs + w) / asym ^ 2 + p / (2 * asym) - 1 / 2) :
    -deriv (fun g0 ↦ p * (xs + w) / (g0 - 2 * xs - 2 * w) + p / 2 * log (p / (g0 - 2 * xs - 2 * w)) + ds - xs - w - (p - (g0 - 2 * xs - 2 * w)) / 2) g0 = gs := by
  subst egs easym
  have hder : HasDerivAt (fun g0 ↦ p * (xs + w) / (g0 - 2 * xs - 2 * w) + p / 2 * log (p / (g0 - 2 * xs - 2 * w)) + ds - xs - w - (p - (g0 - 2 * xs - 2 * w)) / 2) _ g0 :=
    ((((((hasDerivAt_const _ (p * (xs + w))).fun_div (((hasDerivAt_id' _).sub_const (2 * xs)).sub_const (2 * w)) hne2).fun_add ((((hasDerivAt_const _ p).fun_div (((hasDerivAt_id' _).sub_const (2 * xs)).sub_const (2 * w)) hne2).log (by positivity)).const_mul (p / 2))).add_const ds).sub_const xs).sub_const w).fun_sub (((((hasDerivAt_id' _).sub_const (2 * xs)).sub_const (2 * w)).const_sub p).div_const 2)
  rw [hder.deriv]
  field_simp
  ring

/-- At fixed neck length L and pitch p, the derivative of a − a³/(p(a + 2L)) with respect to the neck width a is 1 − a²(2a + 6L)/(p(a + 2L)²). -/
theorem deriv_sensitivity_denominator_wrt_neck_width (a p L : ℝ) (ha : 0 < a) (hp : 0 < p) (hL : 0 < L) :
    deriv (fun a ↦ a - a ^ 3 / (p * (a + 2 * L))) a = 1 - a ^ 2 * (2 * a + 6 * L) / (p * (a + 2 * L) ^ 2) := by
  have hder : HasDerivAt (fun a ↦ a - a ^ 3 / (p * (a + 2 * L))) _ a :=
    (hasDerivAt_id' _).fun_sub (((hasDerivAt_id' _).fun_pow 3).fun_div (((hasDerivAt_id' _).add_const (2 * L)).const_mul p) (by positivity))
  rw [hder.deriv]
  field_simp
  ring

end NeckAndSpreadingResistanceOfA
